import Mathlib

/-!
# Light loss from opaque haze on a photomask

Opaque haze crystals cover a fraction p of a clear area of a thin photomask, whose transmission is 0 on the crystals and 1 elsewhere. The light is a monochromatic scalar field of incident intensity 1. The following expressions are taken as given. The specular (undiffracted) intensity is (1 − p)², the diffracted intensity, including evanescent waves, is p(1 − p), and the blocked intensity is p. For randomly placed crystals, p is the mean coverage and e is the fraction of the diffracted light that the projection lens collects. The lens passes the whole specular beam, so the mean image intensity is (1 − p)² + e·p(1 − p), normalised to 1 for a clean area. A loss is 1 minus the corresponding intensity. The theorems are algebraic identities between these expressions, stated for p > 0 and e > 0.
-/

open Real

namespace LightLossFromOpaqueHazeOn

/-- The specular intensity (1 − p)², the diffracted intensity p(1 − p) and the blocked intensity p add up to the incident intensity 1. -/
theorem specular_diffracted_blocked_sum_to_one (p : ℝ) (hp : 0 < p) :
    (1 - p) ^ 2 + p * (1 - p) + p = 1 := by
  ring

/-- The loss from the specular beam, 1 − (1 − p)², equals the blocked intensity p plus the diffracted intensity p(1 − p). -/
theorem specular_loss_eq_blocked_plus_diffracted (p : ℝ) (hp : 0 < p) :
    1 - (1 - p) ^ 2 = p + p * (1 - p) := by
  ring

/-- The blocked intensity p divided by the specular loss 1 − (1 − p)² equals 1/(2 − p), provided both denominators are nonzero. -/
theorem blocked_share_of_specular_loss (p : ℝ) (hp : 0 < p) (hne : 1 - (1 - p) ^ 2 ≠ 0) (hne1 : 2 - p ≠ 0) :
    p / (1 - (1 - p) ^ 2) = 1 / (2 - p) := by
  field_simp
  ring

/-- The mean loss of image intensity equals the blocked intensity p plus the diffracted intensity that the lens does not collect, (1 − e)·p(1 − p). -/
theorem image_loss_eq_blocked_plus_uncollected (p e : ℝ) (hp : 0 < p) (he : 0 < e) :
    1 - ((1 - p) ^ 2 + e * p * (1 - p)) = p + (1 - e) * p * (1 - p) := by
  ring

/-- The mean loss of image intensity equals the specular loss 2p − p² minus the diffracted intensity that the lens collects, e·p(1 − p). -/
theorem image_loss_eq_specular_loss_minus_collected (p e : ℝ) (hp : 0 < p) (he : 0 < e) :
    1 - ((1 - p) ^ 2 + e * p * (1 - p)) = 2 * p - p ^ 2 - e * p * (1 - p) := by
  ring

end LightLossFromOpaqueHazeOn
